import Mathlib

/-!
# Coupling spins ½: tableau contents, axial distances and Jucys–Murphy eigenvalues

Spins ½ are coupled successively (ħ=1). Step k changes the total spin to Sₖ=Sₖ₋₁±½ (up or down) and puts k into the first or second row of a Young tableau. Write s=Sₖ₋₂ and jp=Sₖ₋₁; k, s and jp are treated as positive reals.

The following are premises. The content cₖ (column minus row) of box k is cu=(k−1)/2+jp for an up step and cd=(k−1)/2−jp−1 for a down step. The axial distance is r=cₖ−cₖ₋₁. The Jucys–Murphy operator Xₖ, the sum of the transpositions of spin k with earlier spins, has eigenvalue (k−1)/2+Sₖ(Sₖ+1)−jp(jp+1)−3/4 by Dirac's identity. On the two spin functions whose steps k−1 and k are up-down and down-up, the transposition of spins k−1 and k has diagonal elements −aa and aa respectively, with aa=1/(2s+1), and off-diagonal element bb=2√(s(s+1))/(2s+1).
-/

open Real

namespace CouplingSpinsTableauContentsAxialDistances

/-- If step k−1 goes up from spin s, the content of box k−1 is k/2 + s − 1. -/
theorem previous_box_content_up_step (s k : ℝ) (hs : 0 < s) (hk : 0 < k) :
    (k - 1) / 2 + s - 1 / 2 = k / 2 + s - 1 := by
  ring

/-- If step k−1 goes down from spin s, the content of box k−1 is k/2 − s − 2. -/
theorem previous_box_content_down_step (s k : ℝ) (hs : 0 < s) (hk : 0 < k) :
    (k - 1) / 2 - s - 1 - 1 / 2 = k / 2 - s - 2 := by
  ring

/-- If steps k−1 and k both go up, the axial distance is 1. -/
theorem axial_distance_up_up (s k : ℝ) (hs : 0 < s) (hk : 0 < k) :
    (k - 1) / 2 + (s + 1 / 2) - (k / 2 + s - 1) = 1 := by
  ring

/-- If steps k−1 and k both go down, the axial distance is 1. -/
theorem axial_distance_down_down (s k : ℝ) (hs : 0 < s) (hk : 0 < k) :
    (k - 1) / 2 - (s - 1 / 2) - 1 - (k / 2 - s - 2) = 1 := by
  ring

/-- If step k−1 goes up from spin s and step k goes down, the axial distance is −(2s+1). -/
theorem axial_distance_up_down (s k : ℝ) (hs : 0 < s) (hk : 0 < k) :
    (k - 1) / 2 - (s + 1 / 2) - 1 - (k / 2 + s - 1) = -(2 * s + 1) := by
  ring

/-- If step k−1 goes down from spin s and step k goes up, the axial distance is 2s+1. -/
theorem axial_distance_down_up (s k : ℝ) (hs : 0 < s) (hk : 0 < k) :
    (k - 1) / 2 + (s - 1 / 2) - (k / 2 - s - 2) = 2 * s + 1 := by
  ring

/-- For s > 0, one minus the square of the transposition's diagonal element 1/(2s+1) equals the square of its off-diagonal element 2√(s(s+1))/(2s+1). -/
theorem one_sub_diagonal_sq_eq_off_diagonal_sq (s aa bb : ℝ) (hs : 0 < s) (eaa : aa = 1 / (2 * s + 1))
    (ebb : bb = 2 * √(s * (s + 1)) / (2 * s + 1)) :
    1 - aa ^ 2 = bb ^ 2 := by
  subst ebb eaa
  field_simp
  rw [Real.sq_sqrt (by positivity)]
  ring

/-- For an up step from spin jp to jp + ½, the expression for the eigenvalue of Xₖ equals the content cu of box k. -/
theorem jucys_murphy_eigenvalue_eq_content_up_step (jp k cu : ℝ) (hjp : 0 < jp) (hk : 0 < k) (ecu : cu = (k - 1) / 2 + jp) :
    (k - 1) / 2 + (jp + 1 / 2) * (jp + 3 / 2) - jp * (jp + 1) - 3 / 4 = cu := by
  subst ecu
  ring

/-- For a down step from spin jp to jp − ½, the expression for the eigenvalue of Xₖ equals the content cd of box k. -/
theorem jucys_murphy_eigenvalue_eq_content_down_step (jp k cd : ℝ) (hjp : 0 < jp) (hk : 0 < k) (ecd : cd = (k - 1) / 2 - jp - 1) :
    (k - 1) / 2 + (jp - 1 / 2) * (jp + 1 / 2) - jp * (jp + 1) - 3 / 4 = cd := by
  subst ecd
  ring

end CouplingSpinsTableauContentsAxialDistances
